import Mathlib

/-!
# Peeling a thin wafer from a rigid carrier by a pure bending moment

A wafer, modelled as a thin, isotropic, linear elastic plate in cylindrical bending, is peeled quasi-statically and steadily from a rigid carrier by a pure edge moment Ms per unit width. It has thickness ts, Young's modulus Es, Poisson ratio ns, fracture strength sfs, plane-strain modulus Eps = Es/(1 − ns²) and bending stiffness Ds = Eps·ts³/12. The lifted part has length a, curvature Ms/Ds and peak tensile stress 6·Ms/ts². The debond front advances when the energy release rate reaches the constant debond energy per unit area Gs, which gives the peeling moment √(2·Ds·Gs). The bonded part is semi-infinite and rests on linear springs of stiffness k per unit area. There, s is the distance from the front, b = (k/(4·Ds))^(1/4) is the inverse decay length, and the local bending moment is Ms·exp(−b·s)·(cos(b·s) + sin(b·s)).
-/

open Real

namespace PeelingAThinWaferFromA

/-- At constant moment Ms, minus the derivative with respect to the lifted length a of the stored bending energy less the work of the moment, both per unit width, equals Ms²/(2·Ds). -/
theorem energy_release_rate_at_constant_moment (Ms Ds a : ℝ) (hMs : 0 < Ms) (hDs : 0 < Ds) (ha : 0 < a) :
    -deriv (fun a ↦ a * (Ds * (Ms / Ds) ^ 2 / 2 - Ms * (Ms / Ds))) a = Ms ^ 2 / (2 * Ds) := by
  have hder : HasDerivAt (fun a ↦ a * (Ds * (Ms / Ds) ^ 2 / 2 - Ms * (Ms / Ds))) _ a :=
    (hasDerivAt_id' _).mul_const (Ds * (Ms / Ds) ^ 2 / 2 - Ms * (Ms / Ds))
  rw [hder.deriv]
  field_simp
  ring

/-- At the peeling moment √(2·Ds·Gs), with Ds = Eps·ts³/12, the square of the peak bending stress equals 6·Eps·Gs/ts. -/
theorem peak_stress_squared_at_peeling_moment (Eps ts Gs : ℝ) (hEps : 0 < Eps) (hts : 0 < ts) (hGs : 0 < Gs) :
    (6 * √(2 * (Eps * ts ^ 3 / 12) * Gs) / ts ^ 2) ^ 2 = 6 * Eps * Gs / ts := by
  field_simp
  rw [Real.sq_sqrt (by positivity)]
  ring

/-- At the thickness ts = 6·Es·Gs/((1 − ns²)·sfs²), the squared peak peeling stress 6·Es·Gs/((1 − ns²)·ts) equals the squared fracture strength sfs². -/
theorem stress_squared_eq_strength_squared_at_minimum_thickness (Es Gs sfs ns : ℝ) (hEs : 0 < Es) (hGs : 0 < Gs) (hsfs : 0 < sfs) (hns : 0 < ns)
    (hne : (1 - ns ^ 2) * (6 * Es * Gs / ((1 - ns ^ 2) * sfs ^ 2)) ≠ 0)
    (hne1 : (1 - ns ^ 2) * sfs ^ 2 ≠ 0) :
    6 * Es * Gs / ((1 - ns ^ 2) * (6 * Es * Gs / ((1 - ns ^ 2) * sfs ^ 2))) = sfs ^ 2 := by
  grind

/-- In the bonded part (s > 0), the derivative of the local bending moment Ms·exp(−b·s)·(cos(b·s) + sin(b·s)) with respect to s equals −2·b·Ms·exp(−b·s)·sin(b·s). -/
theorem derivative_of_moment_in_bonded_part (Ms b s : ℝ) (hMs : 0 < Ms) (hb : 0 < b) (hs : 0 < s) :
    deriv (fun s ↦ Ms * exp ((-b) * s) * (cos (b * s) + sin (b * s))) s = (-2) * b * Ms * exp ((-b) * s) * sin (b * s) := by
  have hder : HasDerivAt (fun s ↦ Ms * exp ((-b) * s) * (cos (b * s) + sin (b * s))) _ s :=
    (((hasDerivAt_id' _).const_mul (-b)).exp.const_mul Ms).fun_mul (((hasDerivAt_id' _).const_mul b).cos.fun_add ((hasDerivAt_id' _).const_mul b).sin)
  rw [hder.deriv]
  ring

end PeelingAThinWaferFromA
